import Mathlib

/-!
# Sensitivities of a two-point Ehrenberg-Blakemore fit

For electrons in a parabolic conduction band, the Ehrenberg-Blakemore form n = N/(e^(−η) + C) relates the density n to the reduced Fermi level η = (E_F − E_c)/kT. Samples 1 and 2 fix the effective density of states N and the parameter C; the fit then predicts e^(−η) for sample 3 from its density.

g1 and g2 are η of samples 1 and 2. l1, l2 and l3 are the natural logarithms of the densities n₁, n₂ and n₃ in a fixed unit. g2 and all three logarithms are taken as positive.

Ds = 1/n₁ − 1/n₂ is nonzero. Ns = (e^(−g1) − e^(−g2))/Ds is the fitted N, and the fitted C is (e^(−g1)/n₂ − e^(−g2)/n₁)/Ds. ws = (1/n₃ − 1/n₂)/Ds is the weight of sample 1 in the prediction Xs = ws·e^(−g1) + (1 − ws)·e^(−g2), which is nonzero.
-/

open Real

namespace SensitivitiesOfATwoPointEhrenberg

/-- The relative rate at which the predicted e^(−η) of sample 3 decreases with the reduced Fermi level of sample 1 is ws·e^(−g1)/Xs. -/
theorem relative_decrease_of_prediction_with_fermi_level_1 (g1 g2 l1 l3 l2 Ds ws Xs : ℝ) (hg2 : 0 < g2) (hl1 : 0 < l1) (hl3 : 0 < l3) (hl2 : 0 < l2)
    (hne : Ds ≠ 0) (hne1 : Xs ≠ 0) (hne2 : exp (-l1) - exp (-l2) ≠ 0)
    (eDs : Ds = exp (-l1) - exp (-l2)) (ews : ws = (exp (-l3) - exp (-l2)) / Ds)
    (eXs : Xs = ws * exp (-g1) + (1 - ws) * exp (-g2)) :
    (-deriv (fun g1 ↦ (exp (-l3) - exp (-l2)) / (exp (-l1) - exp (-l2)) * exp (-g1) + (1 - (exp (-l3) - exp (-l2)) / (exp (-l1) - exp (-l2))) * exp (-g2)) g1) / Xs = ws * exp (-g1) / Xs := by
  subst eXs ews eDs
  have hder : HasDerivAt (fun g1 ↦ (exp (-l3) - exp (-l2)) / (exp (-l1) - exp (-l2)) * exp (-g1) + (1 - (exp (-l3) - exp (-l2)) / (exp (-l1) - exp (-l2))) * exp (-g2)) _ g1 :=
    ((hasDerivAt_id' _).fun_neg.exp.const_mul ((exp (-l3) - exp (-l2)) / (exp (-l1) - exp (-l2)))).add_const ((1 - (exp (-l3) - exp (-l2)) / (exp (-l1) - exp (-l2))) * exp (-g2))
  rw [hder.deriv]
  ring

/-- The relative rate at which the predicted e^(−η) of sample 3 decreases with the reduced Fermi level of sample 2 is (1 − ws)·e^(−g2)/Xs. -/
theorem relative_decrease_of_prediction_with_fermi_level_2 (g1 g2 l1 l3 l2 Ds ws Xs : ℝ) (hg2 : 0 < g2) (hl1 : 0 < l1) (hl3 : 0 < l3) (hl2 : 0 < l2)
    (hne : Ds ≠ 0) (hne1 : Xs ≠ 0) (hne2 : exp (-l1) - exp (-l2) ≠ 0)
    (eDs : Ds = exp (-l1) - exp (-l2)) (ews : ws = (exp (-l3) - exp (-l2)) / Ds)
    (eXs : Xs = ws * exp (-g1) + (1 - ws) * exp (-g2)) :
    (-deriv (fun g2 ↦ (exp (-l3) - exp (-l2)) / (exp (-l1) - exp (-l2)) * exp (-g1) + (1 - (exp (-l3) - exp (-l2)) / (exp (-l1) - exp (-l2))) * exp (-g2)) g2) / Xs = (1 - ws) * exp (-g2) / Xs := by
  subst eXs ews eDs
  have hder : HasDerivAt (fun g2 ↦ (exp (-l3) - exp (-l2)) / (exp (-l1) - exp (-l2)) * exp (-g1) + (1 - (exp (-l3) - exp (-l2)) / (exp (-l1) - exp (-l2))) * exp (-g2)) _ g2 :=
    ((hasDerivAt_id' _).fun_neg.exp.const_mul (1 - (exp (-l3) - exp (-l2)) / (exp (-l1) - exp (-l2)))).const_add ((exp (-l3) - exp (-l2)) / (exp (-l1) - exp (-l2)) * exp (-g1))
  rw [hder.deriv]
  ring

/-- The relative rate at which the predicted e^(−η) of sample 3 decreases with ln n₁ is −Ns·ws/(n₁·Xs). -/
theorem relative_decrease_of_prediction_with_log_density_1 (g1 g2 l1 l3 l2 Ds Ns ws Xs : ℝ) (hg2 : 0 < g2) (hl1 : 0 < l1) (hl3 : 0 < l3)
    (hl2 : 0 < l2) (hne : Ds ≠ 0) (hne1 : Xs ≠ 0) (hne2 : exp (-l1) - exp (-l2) ≠ 0)
    (eDs : Ds = exp (-l1) - exp (-l2)) (eNs : Ns = (exp (-g1) - exp (-g2)) / Ds)
    (ews : ws = (exp (-l3) - exp (-l2)) / Ds)
    (eXs : Xs = ws * exp (-g1) + (1 - ws) * exp (-g2)) :
    (-deriv (fun l1 ↦ (exp (-l3) - exp (-l2)) / (exp (-l1) - exp (-l2)) * exp (-g1) + (1 - (exp (-l3) - exp (-l2)) / (exp (-l1) - exp (-l2))) * exp (-g2)) l1) / Xs = (-Ns) * ws * exp (-l1) / Xs := by
  subst eXs ews eNs eDs
  have hder : HasDerivAt (fun l1 ↦ (exp (-l3) - exp (-l2)) / (exp (-l1) - exp (-l2)) * exp (-g1) + (1 - (exp (-l3) - exp (-l2)) / (exp (-l1) - exp (-l2))) * exp (-g2)) _ l1 :=
    (((hasDerivAt_const _ (exp (-l3) - exp (-l2))).fun_div ((hasDerivAt_id' _).fun_neg.exp.sub_const (exp (-l2))) hne2).mul_const (exp (-g1))).fun_add ((((hasDerivAt_const _ (exp (-l3) - exp (-l2))).fun_div ((hasDerivAt_id' _).fun_neg.exp.sub_const (exp (-l2))) hne2).const_sub 1).mul_const (exp (-g2)))
  rw [hder.deriv]
  field_simp
  ring

/-- The relative rate at which the predicted e^(−η) of sample 3 decreases with ln n₂ is −Ns·(1 − ws)/(n₂·Xs). -/
theorem relative_decrease_of_prediction_with_log_density_2 (g1 g2 l1 l3 l2 Ds Ns ws Xs : ℝ) (hg2 : 0 < g2) (hl1 : 0 < l1) (hl3 : 0 < l3)
    (hl2 : 0 < l2) (hne : Ds ≠ 0) (hne1 : Xs ≠ 0) (hne2 : exp (-l1) - exp (-l2) ≠ 0)
    (eDs : Ds = exp (-l1) - exp (-l2)) (eNs : Ns = (exp (-g1) - exp (-g2)) / Ds)
    (ews : ws = (exp (-l3) - exp (-l2)) / Ds)
    (eXs : Xs = ws * exp (-g1) + (1 - ws) * exp (-g2)) :
    (-deriv (fun l2 ↦ (exp (-l3) - exp (-l2)) / (exp (-l1) - exp (-l2)) * exp (-g1) + (1 - (exp (-l3) - exp (-l2)) / (exp (-l1) - exp (-l2))) * exp (-g2)) l2) / Xs = (-Ns) * (1 - ws) * exp (-l2) / Xs := by
  subst eXs ews eNs eDs
  have hder : HasDerivAt (fun l2 ↦ (exp (-l3) - exp (-l2)) / (exp (-l1) - exp (-l2)) * exp (-g1) + (1 - (exp (-l3) - exp (-l2)) / (exp (-l1) - exp (-l2))) * exp (-g2)) _ l2 :=
    ((((hasDerivAt_id' _).fun_neg.exp.const_sub (exp (-l3))).fun_div ((hasDerivAt_id' _).fun_neg.exp.const_sub (exp (-l1))) hne2).mul_const (exp (-g1))).fun_add (((((hasDerivAt_id' _).fun_neg.exp.const_sub (exp (-l3))).fun_div ((hasDerivAt_id' _).fun_neg.exp.const_sub (exp (-l1))) hne2).const_sub 1).mul_const (exp (-g2)))
  rw [hder.deriv]
  field_simp
  ring

end SensitivitiesOfATwoPointEhrenberg
